import Mathlib

/-!
# Capture of interstitial metal ions by acceptors in silicon

Ions of charge +q, such as interstitial iron, drift and diffuse with diffusivity Ds towards immobile acceptors of charge −q in a uniform dielectric of permittivity ε at temperature T. Screening and pair break-up are neglected. At distance r from an acceptor, the Coulomb energy divided by k_BT is u = −Rs/r, where Rs = q²/(4πεk_BT) is the capture radius. Ions are bound on reaching the contact distance bs. For a concentration profile n(r), the inward current through a sphere is 4π·Ds·r²·(dn/dr + n·du/dr); the first term is diffusion, the second drift. The profile used is n(r) = 1 − exp(Rs/r − Rs/bs), in units of n∞/(1 − exp(−Rs/bs)), with n∞ the distant concentration.

In the pairing kinetics, unpaired acceptors capture independently with capture coefficient ks; ts is time, ns the initial free-ion concentration (all ions start unpaired), and gs the acceptor concentration minus ns.
-/

open Real

namespace CaptureOfInterstitialMetalIonsBy

/-- For the profile n(r) = 1 − exp(Rs/r − Rs/bs) in the Coulomb potential, the inward current from drift and diffusion together equals 4π·Ds·Rs at every radius r. -/
theorem inward_current_independent_of_radius (r Rs bs Ds : ℝ) (hr : 0 < r) (hRs : 0 < Rs) (hbs : 0 < bs) (hDs : 0 < Ds) :
    4 * π * Ds * r ^ 2 * (deriv (fun r ↦ 1 - exp (Rs / r - Rs / bs)) r + (1 - exp (Rs / r - Rs / bs)) * deriv (fun r ↦ (-Rs) / r) r) = 4 * π * Ds * Rs := by
  have hder1 : HasDerivAt (fun r ↦ 1 - exp (Rs / r - Rs / bs)) _ r :=
    (((hasDerivAt_const _ Rs).fun_div (hasDerivAt_id' _) (by positivity)).sub_const (Rs / bs)).exp.const_sub 1
  have hder2 : HasDerivAt (fun r ↦ (-Rs) / r) _ r :=
    (hasDerivAt_const _ (-Rs)).fun_div (hasDerivAt_id' _) (by positivity)
  rw [hder1.deriv, hder2.deriv]
  field_simp
  ring

/-- For the profile n(r) = 1 − exp(Rs/r − Rs/bs), the ratio r²·(dn/dr)/Rs, which is the diffusion current divided by the total current 4π·Ds·Rs, equals exp(Rs/r − Rs/bs). -/
theorem diffusion_share_of_inward_current (r Rs bs : ℝ) (hr : 0 < r) (hRs : 0 < Rs) (hbs : 0 < bs) :
    r ^ 2 * deriv (fun r ↦ 1 - exp (Rs / r - Rs / bs)) r / Rs = exp (Rs / r - Rs / bs) := by
  have hder : HasDerivAt (fun r ↦ 1 - exp (Rs / r - Rs / bs)) _ r :=
    (((hasDerivAt_const _ Rs).fun_div (hasDerivAt_id' _) (by positivity)).sub_const (Rs / bs)).exp.const_sub 1
  rw [hder.deriv]
  field_simp
  ring

/-- At positive times ts where its denominator is nonzero, the free-ion concentration n = ns·gs/((ns + gs)·exp(ks·gs·ts) − ns) satisfies the rate equation dn/d(ts) = −ks·n·(gs + n), where gs + n is the concentration of unpaired acceptors. -/
theorem free_ion_concentration_satisfies_pairing_rate_equation (ts ks ns gs : ℝ) (hts : 0 < ts) (hks : 0 < ks) (hns : 0 < ns) (hgs : 0 < gs)
    (hne : (ns + gs) * exp (ks * gs * ts) - ns ≠ 0) :
    deriv (fun ts ↦ ns * gs / ((ns + gs) * exp (ks * gs * ts) - ns)) ts = (-ks) * ns * gs / ((ns + gs) * exp (ks * gs * ts) - ns) * (gs + ns * gs / ((ns + gs) * exp (ks * gs * ts) - ns)) := by
  have hder : HasDerivAt (fun ts ↦ ns * gs / ((ns + gs) * exp (ks * gs * ts) - ns)) _ ts :=
    (hasDerivAt_const _ (ns * gs)).fun_div ((((hasDerivAt_id' _).const_mul (ks * gs)).exp.const_mul (ns + gs)).sub_const ns) hne
  rw [hder.deriv]
  grind

end CaptureOfInterstitialMetalIonsBy
